import Mathlib

/-!
# Apparent oxide thickness from a Fowler-Nordheim slope with a neglected voltage offset

A conducting tip probes silicon dioxide on n-type 4H silicon carbide. The oxide has local thickness tt and carries the voltage v, giving a uniform field f = v/tt. The current follows the Fowler-Nordheim law I = S·A·(v/tt)²·exp(−b·tt/v), with emission area S and interface constants A and b. The tip bias is U = v + d, where the offset d, the flat-band voltage plus the substrate surface drop, is held constant over the sweep.

If U is mistaken for the oxide voltage, and the local slope of ln(I/U²) against 1/U is read as −b times the thickness, the apparent thickness is

t_w = tt·(1 + d/v)² + (2d/b)·(1 + d/v).

The theorems take this expression as given, with v, tt, b, d and f positive.
-/

open Real

namespace ApparentOxideThicknessFromAFowler

/-- At fixed tt, b and d, the derivative of the apparent thickness with respect to the oxide voltage v is −(2d/v²)·[tt·(1 + d/v) + d/b]. -/
theorem apparent_thickness_deriv_oxide_voltage (v tt b d : ℝ) (hv : 0 < v) (htt : 0 < tt) (hb : 0 < b) (hd : 0 < d) :
    deriv (fun v ↦ tt * (1 + d / v) ^ 2 + 2 * d / b * (1 + d / v)) v = (-2) * d / v ^ 2 * (tt * (1 + d / v) + d / b) := by
  have hder : HasDerivAt (fun v ↦ tt * (1 + d / v) ^ 2 + 2 * d / b * (1 + d / v)) _ v :=
    (((((hasDerivAt_const _ d).fun_div (hasDerivAt_id' _) (by positivity)).const_add 1).fun_pow 2).const_mul tt).fun_add ((((hasDerivAt_const _ d).fun_div (hasDerivAt_id' _) (by positivity)).const_add 1).const_mul (2 * d / b))
  rw [hder.deriv]
  ring

/-- At oxide voltage v = f·tt, the apparent thickness minus the true thickness tt equals 2d·(1/f + 1/b) + (d²/(f·tt))·(1/f + 2/b). At fixed field f, the first term is independent of tt and the second is inversely proportional to it. -/
theorem apparent_thickness_error_in_terms_of_field (tt b d f : ℝ) (htt : 0 < tt) (hb : 0 < b) (hd : 0 < d) (hf : 0 < f) :
    tt * (1 + d / (f * tt)) ^ 2 + 2 * d / b * (1 + d / (f * tt)) - tt = 2 * d * (1 / f + 1 / b) + d ^ 2 / (f * tt) * (1 / f + 2 / b) := by
  field_simp
  ring

end ApparentOxideThicknessFromAFowler
